import Mathlib

/-!
# Equilibrium product pressure in etching with gaseous by-products

A pure solid is etched by one reaction, s M(s) + a A(g) ⇌ P(g) + Σ bⱼ Bⱼ(g), with ideal gases, uniform temperature and fixed etchant partial pressure p. Put m = 1 + Σ bⱼ and C = ∏ bⱼ^bⱼ. Without initial products, mass action gives P's equilibrium pressure p* through C(p*/p°)^m = K(p/p°)^a, where K is the equilibrium constant for standard pressure p°. Here xa, xm, xC, xp are a, m, C, p; pold and pnew are two standard pressures; xK is K for pold.

If the feed contains the sole by-product but no P, mass action reads ln xx + b1·ln(xq + b1·xx) = ln K + a·ln(p/p°). Here b1 is the by-product's stoichiometric coefficient, xq its feed partial pressure and xx the partial pressure of P, both divided by p°. All variables are positive; log is the natural logarithm.
-/

open Real

namespace EquilibriumProductPressureInEtchingWith

/-- The expression m·ln p° + ln K + a·ln(p/p°) − ln C for m·ln p* keeps its value when the standard pressure changes from pold to pnew and ln K is increased by (m − a)·ln(pold/pnew). -/
theorem log_equilibrium_pressure_independent_of_standard_pressure (xa xK xp xm pold pnew xC : ℝ) (hxa : 0 < xa) (hxK : 0 < xK) (hxp : 0 < xp)
    (hxm : 0 < xm) (hpold : 0 < pold) (hpnew : 0 < pnew) (hxC : 0 < xC) :
    xm * log pnew + log xK + (xm - xa) * (log pold - log pnew) + xa * (log xp - log pnew) - log xC = xm * log pold + log xK + xa * (log xp - log pold) - log xC := by
  ring

/-- At fixed feed pressure xq, xx times the derivative of ln xx + b1·ln(xq + b1·xx) with respect to the product pressure xx equals 1 + b1·f. Here f = b1·xx/(xq + b1·xx) is the fraction of the by-product made by the etch itself. -/
theorem log_mass_action_slope_with_byproduct_in_feed (b1 xx xq : ℝ) (hb1 : 0 < b1) (hxx : 0 < xx) (hxq : 0 < xq) :
    xx * deriv (fun xx ↦ log xx + b1 * log (xq + b1 * xx)) xx = 1 + b1 * (b1 * xx / (xq + b1 * xx)) := by
  have hder : HasDerivAt (fun xx ↦ log xx + b1 * log (xq + b1 * xx)) _ xx :=
    ((hasDerivAt_id' _).log (by positivity)).fun_add (((((hasDerivAt_id' _).const_mul b1).const_add xq).log (by positivity)).const_mul b1)
  rw [hder.deriv]
  field_simp

end EquilibriumProductPressureInEtchingWith
